import Mathlib

/-!
# Response of the As/Ga ratio of a trichloride source to feed and conversion

AsCl₃ in H₂ passes over a gallium source, which is either liquid Ga under a steady GaAs crust or solid GaAs. AsCl₃ is fully reduced, each one giving one As atom and three HCl. GaCl is the sole gallium species in the gas, and nothing deposits between source and outlet. Over the steady crust, the liquid replaces all the gallium carried away, so the solid adds no net arsenic to the gas. Over solid GaAs, each GaCl formed brings one further As atom into the gas.

Here x is the fraction of the HCl made from AsCl₃ that becomes GaCl, and n is the AsCl₃ feed rate. The As/Ga ratio of the outgoing gas, counted in atoms, is n / (3 * x * n) = 1 / (3 * x) over the steady crust and 1 + 1 / (3 * x) over solid GaAs.
-/

open Real

namespace ResponseOfTheAsGaRatio

/-- Over a steady crust, the derivative of the As/Ga ratio with respect to the AsCl₃ feed rate, at fixed HCl conversion, is zero. -/
theorem steady_crust_ratio_deriv_feed_eq_zero (x n : ℝ) (hx : 0 < x) (hn : 0 < n) :
    deriv (fun n ↦ n / (3 * x * n)) n = 0 := by
  have hder : HasDerivAt (fun n ↦ n / (3 * x * n)) _ n :=
    (hasDerivAt_id' _).fun_div ((hasDerivAt_id' _).const_mul (3 * x)) (by positivity)
  rw [hder.deriv]
  ring

/-- Over a steady crust, the relative change of the As/Ga ratio per relative change of the HCl conversion x, for small changes, is −1. -/
theorem steady_crust_ratio_log_sensitivity_to_conversion (x : ℝ) (hx : 0 < x) :
    x * deriv (fun x ↦ log (1 / (3 * x))) x = -1 := by
  have hder : HasDerivAt (fun x ↦ log (1 / (3 * x))) _ x :=
    ((hasDerivAt_const _ 1).fun_div ((hasDerivAt_id' _).const_mul 3) (by positivity)).log (by positivity)
  rw [hder.deriv]
  field_simp
  ring

end ResponseOfTheAsGaRatio
